import Mathlib

/-!
# Fowler–Nordheim injection and threshold voltage in charge-trap erase

A charge-trap memory stack is erased with a negative gate. Carriers tunnel through triangular oxide barriers, with a current density proportional to z² exp(−B/z) (Fowler–Nordheim law). Here z is the oxide field and B = 4√(2m) φ^(3/2)/(3ħq), for barrier energy φ, tunnelling mass m and elementary charge q.

The trapped charge is a uniform sheet between channel and gate. U is the magnitude of the potential drop across the dielectrics during erase, and x is the electric displacement on the channel side of the sheet divided by that on the gate side. The lengths a (channel to sheet) and b (sheet to gate) are equivalent oxide distances: each is the reference oxide permittivity times the integral of the inverse local permittivity over the path. The threshold voltage, measured from that of the stack without trapped charge, is U(x − 1)b/(xa + b).
-/

open Real

namespace FowlerNordheimInjectionAndThresholdVoltage

/-- The derivative of the Fowler–Nordheim factor z² exp(−B/z) with respect to the oxide field z is (2z + B) exp(−B/z). -/
theorem deriv_fowler_nordheim_field_factor (z B : ℝ) (hz : 0 < z) (hB : 0 < B) :
    deriv (fun z ↦ z ^ 2 * exp ((-B) / z)) z = (2 * z + B) * exp ((-B) / z) := by
  have hder : HasDerivAt (fun z ↦ z ^ 2 * exp ((-B) / z)) _ z :=
    ((hasDerivAt_id' _).fun_pow 2).fun_mul ((hasDerivAt_const _ (-B)).fun_div (hasDerivAt_id' _) (by positivity)).exp
  rw [hder.deriv]
  field_simp
  ring

/-- The derivative of the threshold voltage U(x − 1)b/(xa + b) with respect to the displacement ratio x, at fixed potential drop and distances, is Ub(a + b)/(xa + b)². -/
theorem deriv_threshold_wrt_displacement_ratio (x U a b : ℝ) (hx : 0 < x) (hU : 0 < U) (ha : 0 < a) (hb : 0 < b) :
    deriv (fun x ↦ U * (x - 1) * b / (x * a + b)) x = U * b * (a + b) / (x * a + b) ^ 2 := by
  have hder : HasDerivAt (fun x ↦ U * (x - 1) * b / (x * a + b)) _ x :=
    ((((hasDerivAt_id' _).sub_const 1).const_mul U).mul_const b).fun_div (((hasDerivAt_id' _).mul_const a).add_const b) (by positivity)
  rw [hder.deriv]
  ring

end FowlerNordheimInjectionAndThresholdVoltage
